import Mathlib

/-!
# Expansion polynomials for Co K fluorescence across a Cu–Co boundary

A point source at the flat surface of a Cu region emits Cu K photons isotropically. At distance d from it lies a plane boundary with Co, perpendicular to the surface, and photons absorbed in the Co can excite Co K fluorescence. Rays are straight, and all attenuation counts as absorption.

A ray that reaches the boundary has travelled a path d·(1 + v) in Cu, so v is the excess of this path over d, divided by d. The mean number of Co K photons per emitted photon involves an integral over v with the factor 1/(1 + v)². For a distant source this factor is approximated by the polynomials 1 − 2v (first order) and 1 − 2v + 3v² (second order). The theorems multiply each polynomial by (1 + v)².
-/

open Real

namespace ExpansionPolynomialsForCoKFluorescence

/-- The first-order polynomial 1 − 2v, multiplied by the squared ratio (1 + v)² of path to distance, equals 1 − 3v² − 2v³. -/
theorem first_order_polynomial_mul_path_ratio_sq (v : ℝ) (hv : 0 < v) :
    (1 - 2 * v) * (1 + v) ^ 2 = 1 - 3 * v ^ 2 - 2 * v ^ 3 := by
  ring

/-- The second-order polynomial 1 − 2v + 3v², multiplied by the squared ratio (1 + v)² of path to distance, equals 1 + 4v³ + 3v⁴. -/
theorem second_order_polynomial_mul_path_ratio_sq (v : ℝ) (hv : 0 < v) :
    (1 - 2 * v + 3 * v ^ 2) * (1 + v) ^ 2 = 1 + 4 * v ^ 3 + 3 * v ^ 4 := by
  ring

end ExpansionPolynomialsForCoKFluorescence
